import Mathlib

/-!
# Coefficient and exponent identities for the LeRoy–Bernstein law

A non-rotating diatomic molecule with reduced mass μ has a potential with the long-range tail D − Cₙ/rⁿ, where D is the dissociation limit, Cₙ > 0 and n > 2. Under first-order semiclassical quantisation, the level energies G(v) near dissociation obey, at leading order, dG/dv = Kₙ ε^((n+2)/(2n)), where ε = D − G(v) is the binding energy and v the vibrational quantum number. Integration gives the LeRoy–Bernstein law ε = (βx)^q, with x = v_D − v, β = (n − 2)Kₙ/(2n) and q = 2n/(n − 2); v_D is the value of v at dissociation. The theorems are two algebraic steps in checking this law through its derivative dε/dx = qβ(βx)^(q−1). In them, n is the tail's inverse power, and Kn is the level-spacing coefficient Kₙ = ħ√(2π/μ) n Γ(1 + 1/n)/[Cₙ^(1/n) Γ(1/2 + 1/n)].
-/

open Real

namespace CoefficientAndExponentIdentitiesForThe

/-- For Kₙ > 0, n > 0 and n ≠ 2, the exponent q = 2n/(n − 2) of the LeRoy–Bernstein law times its scale factor β = (n − 2)Kₙ/(2n) equals the level-spacing coefficient Kₙ. -/
theorem exponent_times_scale_factor_eq_spacing_coefficient (Kn n : ℝ) (hKn : 0 < Kn) (hn : 0 < n) (hne : n - 2 ≠ 0) :
    2 * n / (n - 2) * ((n - 2) * Kn / (2 * n)) = Kn := by
  field_simp

/-- For n > 0 and n ≠ 2, the exponent q = 2n/(n − 2) of the LeRoy–Bernstein law satisfies q − 1 = q·(n + 2)/(2n), where (n + 2)/(2n) is the exponent of the binding energy in the level spacing. -/
theorem exponent_sub_one_eq_exponent_times_spacing_exponent (n : ℝ) (hn : 0 < n) (hne : n - 2 ≠ 0) :
    2 * n / (n - 2) - 1 = 2 * n / (n - 2) * ((n + 2) / (2 * n)) := by
  field_simp
  ring

end CoefficientAndExponentIdentitiesForThe
